import Mathlib

/-!
# Electron and hole capture by an interface trap at steady-state occupancy

A trap at a semiconductor surface exchanges electrons and holes with the bands. The carriers are nondegenerate, and the capture cross-section σ and the thermal velocity v_th are the same for both.

The surface densities of electrons and holes are ns and ps. For a trap at energy E, n1 = n_i·exp(x) and p1 = n_i·exp(−x), with x = (E − E_i)/kT, the intrinsic density n_i and the intrinsic level E_i. S is the sum ns + ps + n1 + p1. The electron occupancy of the trap is f, and its steady-state value (ns + p1)/S is a premise.

The trap captures electrons at the net rate σ·v_th·[ns·(1 − f) − n1·f] and holes at the net rate σ·v_th·[ps·f − p1·(1 − f)]. The theorems concern these rates divided by σ·v_th.
-/

open Real

namespace ElectronAndHoleCaptureByAn

/-- At the occupancy f = (ns + p1)/S, the trap's net electron capture rate, divided by σ·v_th, is (ns·ps − n1·p1)/S. -/
theorem net_electron_capture_at_steady_occupancy (ns ps n1 p1 S f : ℝ) (hns : 0 < ns) (hps : 0 < ps) (hn1 : 0 < n1) (hp1 : 0 < p1)
    (eS : S = ns + ps + n1 + p1) (ef : f = (ns + p1) / S) :
    ns * (1 - f) - n1 * f = (ns * ps - n1 * p1) / S := by
  subst ef eS
  field_simp
  ring

/-- At the occupancy f = (ns + p1)/S, the trap's net hole capture rate, divided by σ·v_th, is (ns·ps − n1·p1)/S. -/
theorem net_hole_capture_at_steady_occupancy (ns ps n1 p1 S f : ℝ) (hns : 0 < ns) (hps : 0 < ps) (hn1 : 0 < n1) (hp1 : 0 < p1)
    (eS : S = ns + ps + n1 + p1) (ef : f = (ns + p1) / S) :
    ps * f - p1 * (1 - f) = (ns * ps - n1 * p1) / S := by
  subst ef eS
  field_simp
  ring

end ElectronAndHoleCaptureByAn
